import Mathlib

/-!
# Centreline error and cap stress of a compressed line on an elastic foundation

A long carbon line with a compressively stressed nitride cap is modelled as a beam on a lateral elastic foundation, with small slopes and a uniform axial force. Its template has a sinusoidal centreline error and is free of bending moment and foundation force. Bs is the lateral bending stiffness, Ks the foundation stiffness per unit length, Ps the axial force (positive in compression) and q the wavenumber, 2π divided by the wavelength. z0 is the centreline amplitude in the template, and As is the amplitude in the etched line divided by z0.

W is the line width. The axial force inferred from given spectral ratios, moduli and heights is proportional to W³. The cap alone carries the axial stress, so this stress is the force divided by W and the cap thickness. W³ / W is the stress without its constant factors.
-/

open Real

namespace CentrelineErrorAndCapStressOf

/-- If the amplification is As = (Bs q⁴ + Ks) / (Bs q⁴ + Ks − Ps q²) with a nonzero denominator, the etched amplitude As z0 satisfies the balance between the restoring term of bending and foundation, (Bs q⁴ + Ks)(As z0 − z0), and the compressive term, Ps q² As z0. -/
theorem amplified_amplitude_satisfies_force_balance (Bs Ks Ps q z0 As : ℝ) (hBs : 0 < Bs) (hKs : 0 < Ks) (hPs : 0 < Ps) (hq : 0 < q)
    (hz0 : 0 < z0) (hne : Bs * q ^ 4 + Ks - Ps * q ^ 2 ≠ 0)
    (eAs : As = (Bs * q ^ 4 + Ks) / (Bs * q ^ 4 + Ks - Ps * q ^ 2)) :
    (Bs * q ^ 4 + Ks) * (As * z0 - z0) = Ps * q ^ 2 * As * z0 := by
  subst eAs
  grind

/-- For a cap stress proportional to W³ / W, the derivative of its logarithm with respect to the width W, multiplied by W, equals 2. -/
theorem log_sensitivity_of_cap_stress_to_width_eq_two (W : ℝ) (hW : 0 < W) :
    W * deriv (fun W ↦ log (W ^ 3 / W)) W = 2 := by
  have hder : HasDerivAt (fun W ↦ log (W ^ 3 / W)) _ W :=
    (((hasDerivAt_id' _).fun_pow 3).fun_div (hasDerivAt_id' _) (by positivity)).log (by positivity)
  rw [hder.deriv]
  field_simp
  ring

end CentrelineErrorAndCapStressOf
